import Mathlib

/-!
# Step bunching during etching: spread of terrace widths and etchant gradient at a step

Straight steps recede across an etched surface at speed F(width ahead) + B(width behind). On a ring of four steps, d0, d1, d2, d3 are the deviations dₙ of successive terrace widths from a uniform width, numbered along the direction of recession. At that width, f = F′ and b = B′ are the derivatives with respect to width. To first order, the time derivative of dₙ is f(dₙ₊₁ − dₙ) + b(dₙ − dₙ₋₁), with indices modulo 4. The spread is S = ½Σdₙ².

In a model of unstirred etchant, the concentration c on a terrace of width L diffuses with coefficient D, is refilled towards c₀ in time τ, and vanishes at both steps. With x the distance from one step and a = √(Dτ) the diffusion length, the steady profile is c/c₀ = 1 − cosh((x − L/2)/a)/cosh(L/(2a)).
-/

open Real

namespace StepBunchingDuringEtchingSpreadOf

/-- On a ring of four steps, the sum of each width deviation times its linearised rate of change, which is dS/dt, equals (b − f)/2 times the sum of the squared differences between neighbouring deviations. -/
theorem spread_growth_rate_on_four_step_ring (f b d0 d1 d2 d3 : ℝ) :
    d0 * (f * (d1 - d0) + b * (d0 - d3)) + d1 * (f * (d2 - d1) + b * (d1 - d0)) + d2 * (f * (d3 - d2) + b * (d2 - d1)) + d3 * (f * (d0 - d3) + b * (d3 - d2)) = (b - f) / 2 * ((d1 - d0) ^ 2 + (d2 - d1) ^ 2 + (d3 - d2) ^ 2 + (d0 - d3) ^ 2) := by
  ring

/-- For positive terrace width L and diffusion length a, the derivative of the profile c/c₀ with respect to x at the step x = 0 equals tanh(L/(2a))/a. -/
theorem etchant_profile_gradient_at_step (L a : ℝ) (hL : 0 < L) (ha : 0 < a) :
    deriv (fun x ↦ 1 - cosh ((x - L / 2) / a) / cosh (L / (2 * a))) 0 = tanh (L / (2 * a)) / a := by
  have hder : HasDerivAt (fun x ↦ 1 - cosh ((x - L / 2) / a) / cosh (L / (2 * a))) _ 0 :=
    ((((hasDerivAt_id' _).sub_const (L / 2)).div_const a).cosh.div_const (cosh (L / (2 * a)))).const_sub 1
  rw [hder.deriv]
  simp only [Real.sinh_eq, Real.cosh_eq, Real.tanh_eq_sinh_div_cosh]
  field_simp
  ring

end StepBunchingDuringEtchingSpreadOf
